import Mathlib

/-!
# The best BCl₃ fraction in a two-state model of HfO₂ etching in BCl₃–Cl₂

A model HfO₂ film is etched in a plasma with mole fractions x of BCl₃ and 1−x of Cl₂. Independent surface sites cycle between two states. BCl₃ removes oxygen, turning state O into exposed metal M, at rate k1 = ax. Cl₂ removes the metal at rate k2 = b(1−x), uncovering state O one layer thickness d deeper. The positive constants a and b are independent of x; t is time.

The steady etch rate is R = k1·k2·d/(k1+k2). A = 1/(ad) and B = 1/(bd) are the steps' times per unit depth in their pure gases. The optimal fraction x* = √A/(√A+√B) is also written z. For the window where R reaches at least a fraction f of its peak, ep = 1/f−1. In a variant, BCl₃ also removes metal with efficiency g relative to Cl₂: k2 = b(1−x)+gbx.
-/

open Real

namespace TheBestBclFractionInA

/-- The probability of state M, p_M(t) = k1/(k1+k2)·(1 − exp(−(k1+k2)t)), satisfies the rate equation dp_M/dt = k1(1 − p_M) − k2·p_M for t > 0. -/
theorem exposed_metal_probability_solves_rate_equation (k1 k2 t : ℝ) (hk1 : 0 < k1) (hk2 : 0 < k2) (ht : 0 < t) :
    deriv (fun t ↦ k1 / (k1 + k2) * (1 - exp ((-(k1 + k2)) * t))) t = k1 * (1 - k1 / (k1 + k2) * (1 - exp ((-(k1 + k2)) * t))) - k2 * k1 / (k1 + k2) * (1 - exp ((-(k1 + k2)) * t)) := by
  have hder : HasDerivAt (fun t ↦ k1 / (k1 + k2) * (1 - exp ((-(k1 + k2)) * t))) _ t :=
    (((hasDerivAt_id' _).const_mul (-(k1 + k2))).exp.const_sub 1).const_mul (k1 / (k1 + k2))
  rw [hder.deriv]
  field_simp
  ring

/-- With k1 = ax and k2 = b(1−x), the time per unit depth 1/R = (k1+k2)/(d·k1·k2) equals A/x + B/(1−x), where A = 1/(ad) and B = 1/(bd). -/
theorem reciprocal_etch_rate_is_sum_of_step_times (x a b d : ℝ) (hx : 0 < x) (ha : 0 < a) (hb : 0 < b) (hd : 0 < d)
    (hne : d * a * x * b * (1 - x) ≠ 0) (hne1 : 1 - x ≠ 0) :
    (a * x + b * (1 - x)) / (d * a * x * b * (1 - x)) = 1 / (a * d) / x + 1 / (b * d) / (1 - x) := by
  field_simp
  ring

/-- The derivative of the time per unit depth A/x + B/(1−x) with respect to the BCl₃ fraction x is −A/x² + B/(1−x)². -/
theorem slope_of_time_per_depth (x A B : ℝ) (hx : 0 < x) (hA : 0 < A) (hB : 0 < B) (hne : 1 - x ≠ 0)
    (hne1 : (1 - x) ^ 2 ≠ 0) :
    deriv (fun x ↦ A / x + B / (1 - x)) x = (-A) / x ^ 2 + B / (1 - x) ^ 2 := by
  have hder : HasDerivAt (fun x ↦ A / x + B / (1 - x)) _ x :=
    ((hasDerivAt_const _ A).fun_div (hasDerivAt_id' _) (by positivity)).fun_add ((hasDerivAt_const _ B).fun_div ((hasDerivAt_id' _).const_sub 1) hne)
  rw [hder.deriv]
  ring

/-- At x* = √A/(√A+√B), the oxygen removal time A/x and the metal removal time B/(1−x) have equal and opposite derivatives with respect to x. -/
theorem step_time_slopes_balance_at_optimum (A B : ℝ) (hA : 0 < A) (hB : 0 < B) (hne : 1 - √A / (√A + √B) ≠ 0) :
    deriv (fun x ↦ A / x) (√A / (√A + √B)) = -deriv (fun x ↦ B / (1 - x)) (√A / (√A + √B)) := by
  have hder1 : HasDerivAt (fun x ↦ A / x) _ (√A / (√A + √B)) :=
    (hasDerivAt_const _ A).fun_div (hasDerivAt_id' _) (by positivity)
  have hder2 : HasDerivAt (fun x ↦ B / (1 - x)) _ (√A / (√A + √B)) :=
    (hasDerivAt_const _ B).fun_div ((hasDerivAt_id' _).const_sub 1) (by positivity)
  rw [hder1.deriv, hder2.deriv]
  grind

/-- At x* = √A/(√A+√B), the time per unit depth equals (√A+√B)². -/
theorem time_per_depth_at_optimum (A B : ℝ) (hA : 0 < A) (hB : 0 < B) (hne : 1 - √A / (√A + √B) ≠ 0) :
    A / (√A / (√A + √B)) + B / (1 - √A / (√A + √B)) = (√A + √B) ^ 2 := by
  grind

/-- At x = A/(A+B), the mixture in which both steps take equally long, the time per unit depth equals 2(A+B). -/
theorem time_per_depth_at_equal_step_times (A B : ℝ) (hA : 0 < A) (hB : 0 < B) (hne : 1 - A / (A + B) ≠ 0) :
    A / (A / (A + B)) + B / (1 - A / (A + B)) = 2 * (A + B) := by
  grind

/-- In the half-and-half mixture, x = 1/2, the time per unit depth equals 2(A+B). -/
theorem time_per_depth_at_half_and_half (A B : ℝ) (hA : 0 < A) (hB : 0 < B) :
    A / (1 / 2) + B / (1 - 1 / 2) = 2 * (A + B) := by
  ring

/-- The time per unit depth 2(A+B) of the half-and-half or equal-time mixture, minus its value (√A+√B)² at the optimum, equals (√A−√B)². -/
theorem excess_time_per_depth_over_optimum (A B : ℝ) (hA : 0 < A) (hB : 0 < B) :
    2 * (A + B) - (√A + √B) ^ 2 = (√A - √B) ^ 2 := by
  grind

/-- At the optimal mixture, written as x* = √b/(√a+√b), the steady fraction k2/(k1+k2) of sites in state O equals the BCl₃ fraction x*. -/
theorem oxygen_coverage_equals_bcl3_fraction_at_optimum (a b : ℝ) (ha : 0 < a) (hb : 0 < b)
    (hne : a * (√b / (√a + √b)) + b * (1 - √b / (√a + √b)) ≠ 0) :
    b * (1 - √b / (√a + √b)) / (a * (√b / (√a + √b)) + b * (1 - √b / (√a + √b))) = √b / (√a + √b) := by
  grind

/-- For a BCl₃ fraction x and the optimal fraction z, the expression z²(1−x) + (1−z)²x equals x(1−x) + (x−z)². This expression is the numerator of R_max/R, the peak rate divided by the rate, over the denominator x(1−x). -/
theorem peak_shape_identity (x z : ℝ) (hx : 0 < x) (hz : 0 < z) :
    z ^ 2 * (1 - x) + (1 - z) ^ 2 * x = x * (1 - x) + (x - z) ^ 2 := by
  ring

/-- The midpoint (2z+ep)/(2(1+ep)) of the window of BCl₃ fractions is displaced from the optimal fraction z by ep(1−2z)/(2(1+ep)). -/
theorem window_midpoint_offset_from_optimum (z ep : ℝ) (hz : 0 < z) (hep : 0 < ep) :
    (2 * z + ep) / (2 * (1 + ep)) - z = ep * (1 - 2 * z) / (2 * (1 + ep)) := by
  field_simp
  ring

/-- With k1 = ax and k2 = b(1−x) + gbx, the time per unit depth 1/(d·k1) + 1/(d·k2) equals (1−g)A/y + B/(1−y), where y = (1−g)x, A = 1/(ad) and B = 1/(bd). -/
theorem time_per_depth_when_bcl3_also_removes_metal (x g a b d : ℝ) (hx : 0 < x) (hg : 0 < g) (ha : 0 < a) (hb : 0 < b) (hd : 0 < d)
    (hne : d * (b * (1 - x) + g * b * x) ≠ 0) (hne1 : (1 - g) * x ≠ 0)
    (hne2 : 1 - (1 - g) * x ≠ 0) :
    1 / (d * a * x) + 1 / (d * (b * (1 - x) + g * b * x)) = (1 - g) / (a * d) / ((1 - g) * x) + 1 / (b * d) / (1 - (1 - g) * x) := by
  grind

end TheBestBclFractionInA
